import Mathlib

/-!
# Intercept variance for capacitors at two oxide thicknesses

Metal-gate capacitors on a bevelled oxide have equivalent oxide thicknesses from u (thin end) to v (thick end), with 0 < u < v. Their flat-band voltages are linear in the thickness x, apart from independent errors with mean zero and common standard deviation σ. The intercept at x = 0 is the effective work function of the gate minus the work function of the substrate, divided by the elementary charge.

A lower bound on the variance of a linear unbiased intercept estimate uses the function g(x) = 1 − 2x/(u + v). If m capacitors sit at u and n at v, the least-squares intercept has the variance σ²/(v − u)² · (v²/m + u²/n). In the theorems, m and n are positive real numbers.
-/

open Real

namespace InterceptVarianceForCapacitorsAtTwo

/-- At the thin end, x = u, the function g has the value (v − u)/(u + v). -/
theorem g_at_thin_end (u v : ℝ) (hu : 0 < u) (hv : 0 < v) :
    1 - 2 * u / (u + v) = (v - u) / (u + v) := by
  field_simp
  ring

/-- At the thick end, x = v, the function g has the value −(v − u)/(u + v). -/
theorem g_at_thick_end (u v : ℝ) (hu : 0 < u) (hv : 0 < v) :
    1 - 2 * v / (u + v) = (-(v - u)) / (u + v) := by
  field_simp
  ring

/-- The factor v²/m + u²/n in the intercept variance equals (u + v)² divided by the total number of capacitors m + n, plus the term (nv − mu)²/(mn(m + n)). -/
theorem intercept_variance_factor_decomposition (u v m n : ℝ) (hu : 0 < u) (hv : 0 < v) (hm : 0 < m) (hn : 0 < n) :
    v ^ 2 / m + u ^ 2 / n = (u + v) ^ 2 / (m + n) + (n * v - m * u) ^ 2 / (m * n * (m + n)) := by
  field_simp
  ring

end InterceptVarianceForCapacitorsAtTwo
